import Mathlib

/-!
# Radiative electron capture: photon energy and angular kinematics

A target electron is captured by an ion moving along +z, emitting one photon (ħ=c=1). The ion keeps its velocity b; gs is its Lorentz factor. In the impulse approximation, a component of the target orbital has longitudinal momentum qz and laboratory energy mass − bind (electron mass minus target binding energy). The final orbital is exponential, with decay constant κ, binding energy ebs and ion-frame energy mass − ebs = √(mass²−κ²). tp and zp are ion-frame time and longitudinal position. For the angular distribution, target momentum and binding are neglected; En and kk are the ion-frame electron and photon energies, and En − kk is the final-state energy. x is cos θ′ (ion-frame photon angle, from −z) in the momentum-transfer identity, otherwise cos θ (laboratory angle, from +z). All variables are assumed positive.
-/

open Real

namespace RadiativeElectronCapturePhotonEnergyAnd

/-- The derivative with respect to zp of the electron's plane-wave phase, written in ion-frame coordinates, is gs·(qz − b·(mass − bind)). This is the electron's longitudinal momentum in the ion frame. -/
theorem ion_frame_longitudinal_momentum (qz mass bind gs tp zp b : ℝ) (hqz : 0 < qz) (hmass : 0 < mass) (hbind : 0 < bind)
    (hgs : 0 < gs) (htp : 0 < tp) (hzp : 0 < zp) (hb : 0 < b) :
    deriv (fun zp ↦ qz * gs * (zp + b * tp) - (mass - bind) * gs * (tp + b * zp)) zp = gs * (qz - b * (mass - bind)) := by
  have hder : HasDerivAt (fun zp ↦ qz * gs * (zp + b * tp) - (mass - bind) * gs * (tp + b * zp)) _ zp :=
    (((hasDerivAt_id' _).add_const (b * tp)).const_mul (qz * gs)).fun_sub ((((hasDerivAt_id' _).const_mul b).const_add tp).const_mul ((mass - bind) * gs))
  rw [hder.deriv]
  ring

/-- The electron's ion-frame energy (minus the derivative of its phase with respect to tp), less the final-state energy mass − ebs, equals ebs + (gs − 1)·mass − gs·bind − gs·b·qz. This difference is the photon energy in the ion frame. -/
theorem ion_frame_photon_energy (qz mass bind ebs gs tp zp b : ℝ) (hqz : 0 < qz) (hmass : 0 < mass) (hbind : 0 < bind)
    (hebs : 0 < ebs) (hgs : 0 < gs) (htp : 0 < tp) (hzp : 0 < zp) (hb : 0 < b) :
    (-deriv (fun tp ↦ qz * gs * (zp + b * tp) - (mass - bind) * gs * (tp + b * zp)) tp) - (mass - ebs) = ebs + (gs - 1) * mass - gs * bind - gs * b * qz := by
  have hder : HasDerivAt (fun tp ↦ qz * gs * (zp + b * tp) - (mass - bind) * gs * (tp + b * zp)) _ tp :=
    ((((hasDerivAt_id' _).const_mul b).const_add zp).const_mul (qz * gs)).fun_sub (((hasDerivAt_id' _).add_const (b * zp)).const_mul ((mass - bind) * gs))
  rw [hder.deriv]
  ring

/-- With electron momentum p = b·En and x = cos θ′, the squared momentum transfer K² = p² + kk² − 2·p·kk·x and κ² = En²(1 − b²) − (En − kk)² add up to 2·En·kk·(1 − b·x). -/
theorem momentum_transfer_sq_add_decay_constant_sq (En kk b x : ℝ) (hEn : 0 < En) (hkk : 0 < kk) (hb : 0 < b) (hx : 0 < x) :
    (b * En) ^ 2 + kk ^ 2 - 2 * b * En * kk * x + En ^ 2 * (1 - b ^ 2) - (En - kk) ^ 2 = 2 * En * kk * (1 - b * x) := by
  ring

/-- With x = cos θ and the aberration formula cos θ′ = (b − x)/(1 − b·x), one has sin²θ′ = (1 − b²)·sin²θ/(1 − b·cos θ)². -/
theorem aberration_of_sin_sq (b x : ℝ) (hb : 0 < b) (hx : 0 < x) (hne : 1 - b * x ≠ 0) (hne1 : (1 - b * x) ^ 2 ≠ 0) :
    1 - ((b - x) / (1 - b * x)) ^ 2 = (1 - b ^ 2) * (1 - x ^ 2) / (1 - b * x) ^ 2 := by
  field_simp
  ring

/-- With x = cos θ and the aberration formula cos θ′ = (b − x)/(1 − b·x), the retardation factor 1 − b·cos θ′ equals (1 − b²)/(1 − b·cos θ). -/
theorem aberration_of_retardation_factor (b x : ℝ) (hb : 0 < b) (hx : 0 < x) (hne : 1 - b * x ≠ 0) :
    1 - b * (b - x) / (1 - b * x) = (1 - b ^ 2) / (1 - b * x) := by
  field_simp
  ring

/-- Minus the derivative of cos θ′ = (b − x)/(1 − b·x) with respect to x = cos θ, which is the solid-angle ratio dΩ′/dΩ, equals (1 − b²)/(1 − b·x)². -/
theorem aberration_of_solid_angle (b x : ℝ) (hb : 0 < b) (hx : 0 < x) (hne : 1 - b * x ≠ 0) (hne1 : (1 - b * x) ^ 2 ≠ 0) :
    -deriv (fun x ↦ (b - x) / (1 - b * x)) x = (1 - b ^ 2) / (1 - b * x) ^ 2 := by
  have hder : HasDerivAt (fun x ↦ (b - x) / (1 - b * x)) _ x :=
    ((hasDerivAt_id' _).const_sub b).fun_div (((hasDerivAt_id' _).const_mul b).const_sub 1) hne
  rw [hder.deriv]
  ring

end RadiativeElectronCapturePhotonEnergyAnd
